import Mathlib

/-!
# Dimer fraction of a cracked group-V beam at fixed atom flux

An ideal gas of dimers X₂ and tetramers X₄ of a group-V element, in equilibrium at temperature T, effuses steadily through a cracker's thin-walled exit with prescribed total atom flux Φ. The partial pressures obey mass action, p₂²/p₄ = K, and each species has the Hertz–Knudsen flux. The atom balance is then √2·p₂ + 2p₄ = S, where S = Φ√(2πmkT), m is the atomic mass and k is Boltzmann's constant. With x the fraction of the atom flux carried by dimers, p₂ = xS/√2 and p₄ = (1−x)S/2. The fraction of atoms bound in dimers in the gas behind the exit is y = 2p₂/(2p₂+4p₄). In the theorems, Ss is the pressure S, xs is the dimer fraction x, and sv is the dimensionless ratio s = S/K, proportional to Φ at fixed temperature.
-/

open Real

namespace DimerFractionOfACrackedGroup

/-- With p₂ = xS/√2 and p₄ = (1 − x)S/2, where S > 0, x > 0 and x ≠ 1, the mass-action quotient p₂²/p₄ equals S·x²/(1 − x). -/
theorem mass_action_quotient_in_terms_of_dimer_fraction (Ss xs : ℝ) (hSs : 0 < Ss) (hxs : 0 < xs) (hne : (1 - xs) * Ss / 2 ≠ 0)
    (hne1 : 1 - xs ≠ 0) :
    (xs * Ss / √2) ^ 2 / ((1 - xs) * Ss / 2) = Ss * xs ^ 2 / (1 - xs) := by
  grind

/-- For s > 0, the two expressions (√(1 + 4s) − 1)/(2s) and 2/(1 + √(1 + 4s)) for the dimer fraction are equal. -/
theorem two_forms_of_dimer_fraction_agree (sv : ℝ) (hsv : 0 < sv) :
    (√(1 + 4 * sv) - 1) / (2 * sv) = 2 / (1 + √(1 + 4 * sv)) := by
  grind

/-- For s > 0, the dimer fraction x = 2/(1 + √(1 + 4s)) satisfies the equilibrium condition s·x² = 1 − x. -/
theorem dimer_fraction_solves_equilibrium_quadratic (sv : ℝ) (hsv : 0 < sv) :
    sv * (2 / (1 + √(1 + 4 * sv))) ^ 2 = 1 - 2 / (1 + √(1 + 4 * sv)) := by
  grind

/-- For s > 0, the dimer fraction x(s) = 2/(1 + √(1 + 4s)) obeys s·dx/ds = −x(1 − x)/(2 − x). -/
theorem slope_of_dimer_fraction_in_flux_ratio (sv : ℝ) (hsv : 0 < sv) (hne : 2 - 2 / (1 + √(1 + 4 * sv)) ≠ 0) :
    sv * deriv (fun sv ↦ 2 / (1 + √(1 + 4 * sv))) sv = (-(2 / (1 + √(1 + 4 * sv)))) * (1 - 2 / (1 + √(1 + 4 * sv))) / (2 - 2 / (1 + √(1 + 4 * sv))) := by
  have hder : HasDerivAt (fun sv ↦ 2 / (1 + √(1 + 4 * sv))) _ sv :=
    (hasDerivAt_const _ 2).fun_div (((((hasDerivAt_id' _).const_mul 4).const_add 1).sqrt (by positivity)).const_add 1) (by positivity)
  rw [hder.deriv]
  grind

/-- With p₂ = xS/√2 and p₄ = (1 − x)S/2, the fraction y = 2p₂/(2p₂ + 4p₄) of atoms bound in dimers behind the exit equals x/(x + √2(1 − x)), for positive S and x and nonzero denominators. -/
theorem gas_dimer_fraction_in_terms_of_beam_fraction (Ss xs : ℝ) (hSs : 0 < Ss) (hxs : 0 < xs)
    (hne : 2 * (xs * Ss / √2) + 4 * ((1 - xs) * Ss / 2) ≠ 0) (hne1 : xs + √2 * (1 - xs) ≠ 0) :
    2 * (xs * Ss / √2) / (2 * (xs * Ss / √2) + 4 * ((1 - xs) * Ss / 2)) = xs / (xs + √2 * (1 - xs)) := by
  grind

/-- With y = x/(x + √2(1 − x)), x > 0 and nonzero denominators, the ratio x/(1 − x) of atoms in dimers to atoms in tetramers in the beam is √2 times the corresponding ratio y/(1 − y) in the gas behind the exit. -/
theorem beam_dimer_ratio_is_sqrt_two_times_gas_ratio (xs : ℝ) (hxs : 0 < xs) (hne : 1 - xs / (xs + √2 * (1 - xs)) ≠ 0)
    (hne1 : xs + √2 * (1 - xs) ≠ 0) (hne2 : 1 - xs ≠ 0) :
    √2 * (xs / (xs + √2 * (1 - xs))) / (1 - xs / (xs + √2 * (1 - xs))) = xs / (1 - xs) := by
  field_simp
  ring

end DimerFractionOfACrackedGroup
